# For Lipschitz derivatives, the Lagrangian energy error is at most quadratic in the state error plus multiplier error times residual

Let an energy f and a residual r have Lipschitz derivatives, with constants Lf and Lr. Let x solve the state equations r(x) = 0, and let the multipliers z solve Df(x) + z ∘ Dr(x) = 0. Then every approximate state y and all approximate multipliers w satisfy

|f(y) + w(r(y)) − f(x)| ≤ (Lf + ‖z‖ Lr) ‖y − x‖²/2 + ‖w − z‖ ‖r(y)‖.

## An energy that is not variational

In coupled-cluster theory the amplitudes x solve equations r(x) = 0 that do not make the energy f stationary. Inserting approximate amplitudes y into f therefore generally gives an error of first order in y − x. The Lagrangian

ℒ(y, w) = f(y) + w(r(y))

removes this first-order error when the multipliers are exact, meaning that

Df(x) + z ∘ Dr(x) = 0.

In components, w(r) = Σᵢ wᵢ rᵢ. Textbooks often write λ or Λ for the multipliers; here z is the exact set and w the approximate one. "Exact" refers to solving these equations: f(x) is the energy of the chosen coupled-cluster model, and its own deviation from the exact eigenvalue of the Hamiltonian is not part of the error estimated here.

The bound applies directly to coupled-cluster doubles with real amplitudes in a finite basis, where f is affine and r quadratic. With singles included, r has higher degree and its derivative is in general Lipschitz only on bounded regions. The step to that case is to repeat the estimate on a ball containing x and y, since the hypotheses here are global.

## The statement in Lean

States live in `E` and residuals in `F`, which are arbitrary real normed spaces, possibly infinite-dimensional. Multipliers have type `F →L[ℝ] ℝ`, the continuous linear functionals, measured in operator norm.

`HasLipschitzDeriv L g` says that g is differentiable everywhere and that ‖Dg(u) − Dg(v)‖ ≤ L‖u − v‖. The constant limits how fast the slope can change, so it plays the part of a bound on curvature. `IsStationary f r x z` contains the state equation and the multiplier equation. The existence of x and z is assumed.

The bound is `lagrangian_error_le`. The theorem `two_n_add_two_rule` applies it to families depending on a perturbation strength ε. It assumes common Lipschitz constants, and bounded z and Dr(x), near ε = 0. If

y − x = O(ε^(n+2)) and w − z = O(ε^(n+1)),

then the energy error is O(ε^(2n+3)). For n = 0, a first-order state and zeroth-order multipliers leave an error O(ε³). This is an error estimate for given y and w: it supplies neither formulas for energy derivatives nor the existence of a Taylor series.

## From Taylor remainders to the energy error

Put d = y − x. For g equal to f or r, with constant L, define

φ(t) = g(x + td) − g(x) − t Dg(x)d.

Then φ(0) = 0, and for 0 ≤ t ≤ 1

‖φ′(t)‖ = ‖(Dg(x + td) − Dg(x))d‖ ≤ L t ‖d‖².

Integrating this growth bound from 0 to 1 gives

‖g(y) − g(x) − Dg(x)d‖ ≤ L‖d‖²/2.

Call the two remainders R_f and R_r. Since r(x) = 0,

f(y) = f(x) + Df(x)d + R_f,
r(y) = Dr(x)d + R_r.

Write w(r(y)) = z(r(y)) + (w − z)(r(y)) and insert both expansions:

ℒ(y, w) − f(x) = [Df(x)d + z(Dr(x)d)] + R_f + z(R_r) + (w − z)(r(y)).

The bracket vanishes by the multiplier equation. The other three terms are at most Lf‖d‖²/2, ‖z‖Lr‖d‖²/2 and ‖w − z‖‖r(y)‖, which gives the bound.

## Counting orders

The expansion of r also yields

‖r(y)‖ ≤ ‖Dr(x)‖‖d‖ + Lr‖d‖²/2.

Near ε = 0, let ‖z‖ ≤ Z, ‖Dr(x)‖ ≤ K, ‖d‖ ≤ a|ε|^(n+2) and ‖w − z‖ ≤ b|ε|^(n+1), with |ε| ≤ 1. Then ‖d‖ ≤ a, so

‖r(y)‖ ≤ (K + Lr a/2) a|ε|^(n+2).

The two parts of the energy error are bounded by

(Lf + Z Lr) a²|ε|^(2n+4)/2 and b(K + Lr a/2) a|ε|^(2n+3).

Since |ε|^(2n+4) ≤ |ε|^(2n+3), their sum is O(ε^(2n+3)).

## Equality, and a failure without the multiplier equation

Take real numbers 0 ≤ z ≤ w and y ≥ 0, curvatures a, c ≥ 0 (a new use of a), and x = 0, with

f(u) = −zu + au²/2, r(u) = u + cu²/2.

Then

ℒ(y, w) − f(0) = (a + zc)y²/2 + (w − z)(y + cy²/2),

which is exactly the right-hand side of the bound.

Now let f(u) = r(u) = u and x = 0, but use z = w = 0 instead of the correct z = −1. The state equation holds and both derivatives are constant, so Lf = Lr = 0 is allowed. The error is |y|, while the bound would be 0. The state equation and Lipschitz derivatives alone do not give the estimate for arbitrary z.

## The complete file

```lean
import Mathlib

open Asymptotics Topology
open scoped NNReal

namespace MultiplierRule

noncomputable section

variable {E F : Type*} [NormedAddCommGroup E] [NormedSpace ℝ E]
  [NormedAddCommGroup F] [NormedSpace ℝ F]

/-- The map `g` is differentiable everywhere and its derivative is Lipschitz with constant `L`. -/
structure HasLipschitzDeriv (L : ℝ≥0) (g : E → F) : Prop where
  differentiable : Differentiable ℝ g
  lipschitz : ∀ u v, ‖fderiv ℝ g u - fderiv ℝ g v‖ ≤ L * ‖u - v‖

/-- The Lagrangian: the energy `f` plus the multipliers `w` applied to the residual `r`. -/
def lagrangian (f : E → ℝ) (r : E → F) (y : E) (w : F →L[ℝ] ℝ) : ℝ := f y + w (r y)

/-- The state `x` solves the state equations `r x = 0`, and the multipliers `z` solve the
multiplier equations `Df(x) + z ∘ Dr(x) = 0`. -/
structure IsStationary (f : E → ℝ) (r : E → F) (x : E) (z : F →L[ℝ] ℝ) : Prop where
  constraint : r x = 0
  stationary : fderiv ℝ f x + z.comp (fderiv ℝ r x) = 0

/-- For a map with `L`-Lipschitz derivative, the error of the first-order expansion about `x`
is at most `L ‖y - x‖² / 2`. -/
theorem taylor_remainder_le {L : ℝ≥0} {g : E → F} (hg : HasLipschitzDeriv L g) (x y : E) :
    ‖g y - g x - fderiv ℝ g x (y - x)‖ ≤ L * ‖y - x‖ ^ 2 / 2 := by
  have hline : ∀ t : ℝ, HasDerivAt (fun t : ℝ => x + t • (y - x)) (y - x) t := fun t =>
    (((hasDerivAt_id t).smul_const (y - x)).const_add x).congr_deriv (one_smul ℝ _)
  -- the remainder along the segment from x to y, and its derivative
  have hφ : ∀ t : ℝ, HasDerivAt
      (fun t : ℝ => g (x + t • (y - x)) - g x - t • fderiv ℝ g x (y - x))
      (fderiv ℝ g (x + t • (y - x)) (y - x) - fderiv ℝ g x (y - x)) t := fun t => by
    have h1 := (hg.differentiable (x + t • (y - x))).hasFDerivAt.comp_hasDerivAt t (hline t)
    have h2 := (hasDerivAt_id t).smul_const (fderiv ℝ g x (y - x))
    exact ((h1.sub_const (g x)).sub h2).congr_deriv (by rw [one_smul])
  have hB : ∀ t : ℝ, HasDerivAt (fun t : ℝ => (L * ‖y - x‖ ^ 2 / 2) * (t * t))
      (L * ‖y - x‖ ^ 2 * t) t := fun t =>
    (((hasDerivAt_id t).mul (hasDerivAt_id t)).const_mul (L * ‖y - x‖ ^ 2 / 2)).congr_deriv (by
      show (L * ‖y - x‖ ^ 2 / 2) * (1 * t + t * 1) = L * ‖y - x‖ ^ 2 * t
      ring)
  have h := image_norm_le_of_norm_deriv_right_le_deriv_boundary (a := 0) (b := 1)
    (fun t _ => (hφ t).continuousAt.continuousWithinAt)
    (fun t _ => (hφ t).hasDerivWithinAt) (by simp) hB
    (fun t ht => by
      calc ‖fderiv ℝ g (x + t • (y - x)) (y - x) - fderiv ℝ g x (y - x)‖
          ≤ ‖fderiv ℝ g (x + t • (y - x)) - fderiv ℝ g x‖ * ‖y - x‖ :=
            (fderiv ℝ g (x + t • (y - x)) - fderiv ℝ g x).le_opNorm (y - x)
        _ ≤ (L * ‖x + t • (y - x) - x‖) * ‖y - x‖ :=
            mul_le_mul_of_nonneg_right (hg.lipschitz _ _) (norm_nonneg _)
        _ = L * ‖y - x‖ ^ 2 * t := by
            rw [add_sub_cancel_left, norm_smul, Real.norm_of_nonneg ht.1]
            ring)
    (⟨zero_le_one, le_rfl⟩ : (1 : ℝ) ∈ Set.Icc (0 : ℝ) 1)
  simp only [one_smul, add_sub_cancel, mul_one] at h
  exact h

/-- At a stationary point the energy error of the Lagrangian is the sum of three terms: the
difference `f y - f x` minus its linear term `fderiv ℝ f x (y - x)`, `z` applied to the same
expression for `r`, and the multiplier error applied to the residual. -/
theorem lagrangian_error_eq {f : E → ℝ} {r : E → F} {x : E} {z : F →L[ℝ] ℝ}
    (h : IsStationary f r x z) (y : E) (w : F →L[ℝ] ℝ) :
    lagrangian f r y w - f x = (f y - f x - fderiv ℝ f x (y - x))
      + z (r y - r x - fderiv ℝ r x (y - x)) + (w - z) (r y) := by
  have h0 : fderiv ℝ f x (y - x) + z (fderiv ℝ r x (y - x)) = 0 :=
    DFunLike.congr_fun h.stationary (y - x)
  have h2 : (w - z) (r y) = w (r y) - z (r y) := rfl
  have h3 : z (r y - r x - fderiv ℝ r x (y - x)) = z (r y) - z (fderiv ℝ r x (y - x)) := by
    rw [h.constraint, sub_zero, map_sub z]
  rw [lagrangian, h2, h3]
  linear_combination h0

/-- If `f` and `r` have Lipschitz derivatives and `(x, z)` is stationary, the energy error is at
most a term quadratic in the state error plus the norm of the multiplier error times the norm of the
residual. -/
theorem lagrangian_error_le {Lf Lr : ℝ≥0} {f : E → ℝ} {r : E → F} {x : E} {z : F →L[ℝ] ℝ}
    (hf : HasLipschitzDeriv Lf f) (hr : HasLipschitzDeriv Lr r)
    (h : IsStationary f r x z) (y : E) (w : F →L[ℝ] ℝ) :
    |lagrangian f r y w - f x|
      ≤ (Lf + ‖z‖ * Lr) * ‖y - x‖ ^ 2 / 2 + ‖w - z‖ * ‖r y‖ := by
  have h1 := taylor_remainder_le hf x y
  have h2 := (z.le_opNorm (r y - r x - fderiv ℝ r x (y - x))).trans
    (mul_le_mul_of_nonneg_left (taylor_remainder_le hr x y) (norm_nonneg z))
  have h3 := (w - z).le_opNorm (r y)
  rw [lagrangian_error_eq h y w, ← Real.norm_eq_abs]
  refine (norm_add_le _ _).trans ?_
  refine (add_le_add (norm_add_le _ _) le_rfl).trans ?_
  linarith

/-- If `r` has an `L`-Lipschitz derivative and vanishes at `x`, the residual at `y` is bounded
by a linear and a quadratic term in the state error. -/
theorem residual_le {L : ℝ≥0} {r : E → F} (hr : HasLipschitzDeriv L r) {x : E}
    (hx : r x = 0) (y : E) :
    ‖r y‖ ≤ ‖fderiv ℝ r x‖ * ‖y - x‖ + L * ‖y - x‖ ^ 2 / 2 := by
  have h : r y = (r y - r x - fderiv ℝ r x (y - x)) + fderiv ℝ r x (y - x) := by
    rw [hx, sub_zero, sub_add_cancel]
  have h1 := (congrArg norm h).le.trans (norm_add_le _ _)
  linarith [taylor_remainder_le hr x y, (fderiv ℝ r x).le_opNorm (y - x)]

/-- The 2n+2 rule: let the derivatives of `f` and `r` be Lipschitz uniformly in the perturbation
strength `ε`, and `(x, z)` stationary with `z` and `Dr(x)` bounded, near `ε = 0`. Multipliers
correct through order `n`
and a state correct through order `n+1` give the energy with an error `O(ε^(2n+3))`. -/
theorem two_n_add_two_rule (n : ℕ) {Lf Lr : ℝ≥0} {f : ℝ → E → ℝ} {r : ℝ → E → F}
    {x y : ℝ → E} {z w : ℝ → F →L[ℝ] ℝ}
    (hf : ∀ᶠ ε in 𝓝 0, HasLipschitzDeriv Lf (f ε))
    (hr : ∀ᶠ ε in 𝓝 0, HasLipschitzDeriv Lr (r ε))
    (hs : ∀ᶠ ε in 𝓝 0, IsStationary (f ε) (r ε) (x ε) (z ε))
    (hz : z =O[𝓝 0] fun _ => (1 : ℝ))
    (hD : (fun ε => fderiv ℝ (r ε) (x ε)) =O[𝓝 0] fun _ => (1 : ℝ))
    (hy : (fun ε => y ε - x ε) =O[𝓝 0] fun ε => ε ^ (n + 2))
    (hw : (fun ε => w ε - z ε) =O[𝓝 0] fun ε => ε ^ (n + 1)) :
    (fun ε => lagrangian (f ε) (r ε) (y ε) (w ε) - f ε (x ε))
      =O[𝓝 0] fun ε => ε ^ (2 * n + 3) := by
  obtain ⟨Z, hZ0, hZ⟩ := hz.exists_nonneg
  obtain ⟨K, hK0, hK⟩ := hD.exists_nonneg
  obtain ⟨a, ha0, ha⟩ := hy.exists_nonneg
  obtain ⟨b, hb0, hb⟩ := hw.exists_nonneg
  refine IsBigO.of_bound ((Lf + Z * Lr) * a ^ 2 / 2 + b * ((K + Lr * a / 2) * a)) ?_
  filter_upwards [hf, hr, hs, hZ.bound, hK.bound, ha.bound, hb.bound,
    Metric.ball_mem_nhds (0 : ℝ) one_pos] with ε hf hr hs hZ hK ha hb hε
  have ht1 : |ε| ≤ 1 := by
    rw [Metric.mem_ball, Real.dist_eq, sub_zero] at hε
    exact hε.le
  have ht0 : 0 ≤ |ε| := abs_nonneg ε
  simp only [norm_one, mul_one, norm_pow, Real.norm_eq_abs] at hZ hK ha hb ⊢
  have hda : ‖y ε - x ε‖ ≤ a :=
    ha.trans (mul_le_of_le_one_right ha0 (pow_le_one₀ ht0 ht1))
  have hq : (|ε| ^ (n + 2)) ^ 2 ≤ |ε| ^ (2 * n + 3) := by
    rw [← pow_mul]
    exact pow_le_pow_of_le_one ht0 ht1 (by omega)
  -- the residual is bounded by the same power of ε as the state error
  have hres : ‖r ε (y ε)‖ ≤ (K + Lr * a / 2) * (a * |ε| ^ (n + 2)) :=
    calc ‖r ε (y ε)‖ ≤ _ := residual_le hr hs.constraint (y ε)
      _ = (‖fderiv ℝ (r ε) (x ε)‖ + Lr * ‖y ε - x ε‖ / 2) * ‖y ε - x ε‖ := by ring
      _ ≤ _ := by gcongr
  have hC := mul_le_mul_of_nonneg_left hq
    (by positivity : 0 ≤ ((Lf : ℝ) + Z * Lr) * a ^ 2 / 2)
  calc _ ≤ _ := lagrangian_error_le hf hr hs (y ε) (w ε)
    _ ≤ (Lf + Z * Lr) * (a * |ε| ^ (n + 2)) ^ 2 / 2
        + (b * |ε| ^ (n + 1)) * ((K + Lr * a / 2) * (a * |ε| ^ (n + 2))) := by gcongr
    _ = (Lf + Z * Lr) * a ^ 2 / 2 * (|ε| ^ (n + 2)) ^ 2
        + b * ((K + Lr * a / 2) * a) * |ε| ^ (2 * n + 3) := by ring
    _ ≤ _ := by linarith

/-- The one-dimensional model function with slope `b` at the origin and curvature `a`. -/
def quadratic (b : ℝ) (a : ℝ≥0) (u : ℝ) : ℝ := b * u + a / 2 * u ^ 2

/-- The model function is differentiable at `u`, with slope `b + a u` there. -/
theorem fderiv_quadratic (b : ℝ) (a : ℝ≥0) (u t : ℝ) :
    DifferentiableAt ℝ (quadratic b a) u ∧ fderiv ℝ (quadratic b a) u t = (b + a * u) * t := by
  have h : HasDerivAt (quadratic b a) (b + a * u) u :=
    (((hasDerivAt_id u).const_mul b).add
      ((hasDerivAt_pow 2 u).const_mul ((a : ℝ) / 2))).congr_deriv (by
        show b * 1 + (a : ℝ) / 2 * (((2 : ℕ) : ℝ) * u ^ 1) = b + a * u
        push_cast
        ring)
  refine ⟨h.differentiableAt, ?_⟩
  rw [h.hasFDerivAt.fderiv]
  simp [mul_comm]

/-- The derivative of the model function is Lipschitz with its curvature as constant. -/
theorem quadratic_hasLipschitzDeriv (b : ℝ) (a : ℝ≥0) :
    HasLipschitzDeriv a (quadratic b a) := by
  refine ⟨fun u => (fderiv_quadratic b a u 0).1, fun u v => ?_⟩
  refine ContinuousLinearMap.opNorm_le_bound _ (by positivity) fun t => ?_
  have h : (fderiv ℝ (quadratic b a) u - fderiv ℝ (quadratic b a) v) t = a * (u - v) * t := by
    show fderiv ℝ (quadratic b a) u t - fderiv ℝ (quadratic b a) v t = _
    rw [(fderiv_quadratic b a u t).2, (fderiv_quadratic b a v t).2]
    ring
  exact (by rw [h, norm_mul, norm_mul, Real.norm_of_nonneg a.coe_nonneg] :
    ‖(fderiv ℝ (quadratic b a) u - fderiv ℝ (quadratic b a) v) t‖ = a * ‖u - v‖ * ‖t‖).le

/-- Let `0 ≤ z ≤ w` and `0 ≤ y`. For the model energy with slope `-z` at the origin and curvature
`a ≥ 0`, and the model residual with slope `1` at the origin and curvature `c ≥ 0`, the origin is
stationary with multiplier `z`, and the error bound is an equality. -/
theorem error_bound_sharp_witness (a c : ℝ≥0) {z w y : ℝ}
    (hz : 0 ≤ z) (hw : z ≤ w) (hy : 0 ≤ y) :
    IsStationary (quadratic (-z) a) (quadratic 1 c) 0 (z • ContinuousLinearMap.id ℝ ℝ) ∧
    |lagrangian (quadratic (-z) a) (quadratic 1 c) y (w • ContinuousLinearMap.id ℝ ℝ)
        - quadratic (-z) a 0|
      = (a + ‖z • ContinuousLinearMap.id ℝ ℝ‖ * c) * ‖y - 0‖ ^ 2 / 2
        + ‖w • ContinuousLinearMap.id ℝ ℝ - z • ContinuousLinearMap.id ℝ ℝ‖
          * ‖quadratic 1 c y‖ := by
  constructor
  · refine ⟨by simp [quadratic], ContinuousLinearMap.ext fun t => ?_⟩
    show fderiv ℝ (quadratic (-z) a) 0 t + z * fderiv ℝ (quadratic 1 c) 0 t = 0
    rw [(fderiv_quadratic (-z) a 0 t).2, (fderiv_quadratic 1 c 0 t).2]
    ring
  · have hn : ∀ s : ℝ, 0 ≤ s → ‖s • ContinuousLinearMap.id ℝ ℝ‖ = s := fun s hs => by
      rw [norm_smul, ContinuousLinearMap.norm_id, mul_one, Real.norm_of_nonneg hs]
    have hwz : 0 ≤ w - z := sub_nonneg.mpr hw
    have hq : 0 ≤ quadratic 1 c y := by
      unfold quadratic
      positivity
    have h : lagrangian (quadratic (-z) a) (quadratic 1 c) y (w • ContinuousLinearMap.id ℝ ℝ)
        - quadratic (-z) a 0 = (a + z * c) * y ^ 2 / 2 + (w - z) * quadratic 1 c y := by
      show quadratic (-z) a y + w * quadratic 1 c y - quadratic (-z) a 0 = _
      simp only [quadratic]
      ring
    have he : w • ContinuousLinearMap.id ℝ ℝ - z • ContinuousLinearMap.id ℝ ℝ
        = (w - z) • ContinuousLinearMap.id ℝ ℝ := ContinuousLinearMap.ext fun t => by
      show w * t - z * t = (w - z) * t
      ring
    have hd : ‖w • ContinuousLinearMap.id ℝ ℝ - z • ContinuousLinearMap.id ℝ ℝ‖ = w - z :=
      (congrArg norm he).trans (hn (w - z) hwz)
    rw [h, hn z hz, hd, sub_zero, Real.norm_of_nonneg hy,
      Real.norm_of_nonneg hq]
    exact abs_of_nonneg (by positivity)

end

end MultiplierRule
```

```lean
#print axioms MultiplierRule.lagrangian_error_le
#print axioms MultiplierRule.two_n_add_two_rule
#print axioms MultiplierRule.quadratic_hasLipschitzDeriv
```

```
'MultiplierRule.lagrangian_error_le' depends on axioms: [propext, Classical.choice, Quot.sound]
'MultiplierRule.two_n_add_two_rule' depends on axioms: [propext, Classical.choice, Quot.sound]
'MultiplierRule.quadratic_hasLipschitzDeriv' depends on axioms: [propext, Classical.choice, Quot.sound]
```

## The proof in Lean

`taylor_remainder_le` replaces the integral by a comparison theorem. `hφ` computes φ′, and `hB` differentiates the comparison function L‖d‖²t²/2. Mathlib's `image_norm_le_of_norm_deriv_right_le_deriv_boundary` then carries the derivative bound over to φ, and evaluation at t = 1 gives the remainder estimate. This route does not need `F` to be complete.

`lagrangian_error_eq` is the exact splitting. Its `h0` is the multiplier equation applied to d, and `linear_combination h0` performs the cancellation. `lagrangian_error_le` applies the triangle inequality twice and uses `le_opNorm` for the terms containing z and w − z.

`residual_le` bounds r(y). In `two_n_add_two_rule`, `exists_nonneg` extracts the constants Z, K, a and b, and `filter_upwards` collects the conditions valid near ε = 0. The step `hq` compares the powers 2n+4 and 2n+3, and `gcongr` inserts the individual bounds into the energy estimate.

For the equality case, `fderiv_quadratic` computes the slope of the model function and `quadratic_hasLipschitzDeriv` shows that its curvature is a Lipschitz constant. `error_bound_sharp_witness` verifies stationarity at the origin and then evaluates both sides; the sign conditions let every absolute value be removed.
